import Mathlib

/-!
# Absorption of a plane wave by a free-standing resistive sheet

A plane wave falls at normal incidence on a resistive sheet in vacuum. The electric field is continuous across the sheet; the magnetic field drops by the sheet current. With x=Z₀/Rₛ (vacuum impedance over sheet resistance), the reflection and transmission amplitudes are r=−x/(2+x) and t=1+r=2/(2+x). The reflectance is R=|r|², the transmittance T=|t|², the absorptance A=1−R−T. In the inversion theorems p is a value of x. For complex r, u and v are its real and imaginary parts. For an absorptance level A₀, s=√(1−2A₀).

For a finite slab, even and odd two-sided illuminations give outgoing amplitudes ρₑ=r+t=(1−Y)/(1+Y) and ρₒ=r−t=(W−1)/(W+1), where Y=Z₀H/E (even) and W=E/(Z₀H) (odd) at the entrance face. In the sheet limit Y→x/2 and W→0. The slab theorems write u for Y and p for W, treating these generally complex quantities as real.
-/

open Real

namespace AbsorptionOfAPlaneWaveBy

/-- For x > 0, subtracting the reflectance x²/(2+x)² and the transmittance 4/(2+x)² from 1 gives the absorptance 4x/(2+x)². -/
theorem sheet_absorptance_from_energy_balance (x : ℝ) (hx : 0 < x) :
    1 - (x / (2 + x)) ^ 2 - (2 / (2 + x)) ^ 2 = 4 * x / (2 + x) ^ 2 := by
  field_simp
  ring

/-- For x > 0, the fraction xT of the incident power dissipated as Joule heat equals the absorptance 4x/(2+x)². -/
theorem joule_heat_fraction_eq_absorptance (x : ℝ) (hx : 0 < x) :
    x * (2 / (2 + x)) ^ 2 = 4 * x / (2 + x) ^ 2 := by
  field_simp
  ring

/-- For x > 0, the absorptance 4x/(2+x)² equals ½[1 − ((2−x)/(2+x))²]. -/
theorem absorptance_eq_half_of_one_minus_square (x : ℝ) (hx : 0 < x) :
    (1 - ((2 - x) / (2 + x)) ^ 2) / 2 = 4 * x / (2 + x) ^ 2 := by
  field_simp
  ring

/-- For any complex reflection amplitude r = u + iv with t = 1 + r, the absorptance 1 − |r|² − |1+r|² equals ½ − 2|r + ½|². -/
theorem absorptance_completed_square_for_complex_reflection (u v : ℝ) :
    1 - (u ^ 2 + v ^ 2) - ((1 + u) ^ 2 + v ^ 2) = 1 / 2 - 2 * ((u + 1 / 2) ^ 2 + v ^ 2) := by
  ring

/-- For s > 0, the absorptance formula takes the value (1−s²)/2 at x = 2(1−s)/(1+s). -/
theorem absorptance_at_lower_tolerance_endpoint (s : ℝ) (hs : 0 < s) (hne : (2 + 2 * (1 - s) / (1 + s)) ^ 2 ≠ 0) :
    4 * (2 * (1 - s) / (1 + s)) / (2 + 2 * (1 - s) / (1 + s)) ^ 2 = (1 - s ^ 2) / 2 := by
  field_simp
  ring

/-- For s > 0 and s ≠ 1, the absorptance formula takes the value (1−s²)/2 at x = 2(1+s)/(1−s). -/
theorem absorptance_at_upper_tolerance_endpoint (s : ℝ) (hs : 0 < s) (hne : (2 + 2 * (1 + s) / (1 - s)) ^ 2 ≠ 0) (hne1 : 1 - s ≠ 0) :
    4 * (2 * (1 + s) / (1 - s)) / (2 + 2 * (1 + s) / (1 - s)) ^ 2 = (1 - s ^ 2) / 2 := by
  field_simp
  ring

/-- For p > 0, the transmittance of a sheet with x = 4/p equals the reflectance of a sheet with x = p. -/
theorem inversion_turns_transmittance_into_reflectance (p : ℝ) (hp : 0 < p) :
    4 / (2 + 4 / p) ^ 2 = p ^ 2 / (2 + p) ^ 2 := by
  field_simp
  ring

/-- For p > 0, sheets with x = 4/p and x = p have the same absorptance. -/
theorem inversion_preserves_absorptance (p : ℝ) (hp : 0 < p) :
    4 * (4 / p) / (2 + 4 / p) ^ 2 = 4 * p / (2 + p) ^ 2 := by
  field_simp
  ring

/-- For real Y = u ≠ −1 and real W = p > 0, the expression (ρₑ + ρₒ)/2 for the reflection amplitude equals (p−u)/((1+u)(1+p)). -/
theorem slab_reflection_formula_for_real_parameters (p u : ℝ) (hp : 0 < p) (hne : 1 + u ≠ 0) (hne1 : (1 + u) * (1 + p) ≠ 0) :
    ((1 - u) / (1 + u) + (p - 1) / (p + 1)) / 2 = (p - u) / ((1 + u) * (1 + p)) := by
  field_simp
  ring

/-- For real Y = u ≠ −1 and real W = p > 0, the expression (ρₑ − ρₒ)/2 for the transmission amplitude equals (1−up)/((1+u)(1+p)). -/
theorem slab_transmission_formula_for_real_parameters (p u : ℝ) (hp : 0 < p) (hne : 1 + u ≠ 0) (hne1 : (1 + u) * (1 + p) ≠ 0) :
    ((1 - u) / (1 + u) - (p - 1) / (p + 1)) / 2 = (1 - u * p) / ((1 + u) * (1 + p)) := by
  field_simp
  ring

/-- At Y = x/2 with x > 0, half the absorptance 4Y/(1+Y)² for even illumination equals the sheet absorptance 4x/(2+x)². -/
theorem half_even_absorptance_eq_sheet_absorptance (x : ℝ) (hx : 0 < x) :
    4 * (x / 2) / (1 + x / 2) ^ 2 / 2 = 4 * x / (2 + x) ^ 2 := by
  field_simp

end AbsorptionOfAPlaneWaveBy
